import Mathlib

/-!
# Coulomb step at the muffin-tin sphere in a diamond lattice

A neutral diamond-lattice crystal of one element has equal, non-overlapping spheres of radius R around its nuclei, with a spherical electron density inside and a uniform density ρ₀ between them. Ω is the volume per atom, S the radius of a sphere of volume Ω, Q = ρ₀Ω and x = R/S. For the lattice of point charges +Q in a uniform electron background ρ₀, the energy per ion is −al·Q²/S Ry (S in bohr), which defines the Madelung constant al.

An electron's electrostatic potential energy, in units of Q/S Ry, has the mean vI between the spheres and the spherical average vR at radius R; dstep is the step from vR to vI. The zero of vI and vR is the cell mean for the point-ion lattice. In the Gaussian integral for that lattice's potential, g is the length of a nonzero reciprocal lattice vector and u the integration variable, an inverse length.
-/

open Real

namespace CoulombStepAtTheMuffinTin

/-- The derivative of (2/g²)·exp(−g²/(4u²)) with respect to u is exp(−g²/(4u²))/u³. -/
theorem deriv_reciprocal_space_gaussian (g u : ℝ) (hg : 0 < g) (hu : 0 < u) :
    deriv (fun u ↦ 2 / g ^ 2 * exp ((-g ^ 2) / (4 * u ^ 2))) u = exp ((-g ^ 2) / (4 * u ^ 2)) / u ^ 3 := by
  have hder : HasDerivAt (fun u ↦ 2 / g ^ 2 * exp ((-g ^ 2) / (4 * u ^ 2))) _ u :=
    ((hasDerivAt_const _ (-g ^ 2)).fun_div (((hasDerivAt_id' _).fun_pow 2).const_mul 4) (by positivity)).exp.const_mul (2 / g ^ 2)
  rw [hder.deriv]
  field_simp
  ring

/-- With the given expressions for the interstitial mean vI and the spherical average vR at the sphere radius, the difference vI − vR equals the closed formula for the Coulomb step dstep. -/
theorem interstitial_mean_sub_sphere_average_eq_step (al x dstep vI vR : ℝ) (hal : 0 < al) (hx : 0 < x) (hne : 1 - x ^ 3 ≠ 0)
    (edstep : dstep = (2 / x - 2 * al + 2 * x ^ 2 - 2 / 5 * x ^ 5) / (1 - x ^ 3))
    (evI : vI = (3 * x ^ 2 - 2 * al * x ^ 3 + 3 / 5 * x ^ 5) / (1 - x ^ 3))
    (evR : vR = (-2) / x + 2 * al - x ^ 2) :
    vI - vR = dstep := by
  subst evR evI edstep
  field_simp
  ring

/-- The charge outside a sphere adds the constant 2·al − 3x² to the averaged potential energy inside it. Measured from the interstitial mean vI, this constant becomes (2·al − 6x² + (12/5)x⁵)/(1 − x³). -/
theorem sphere_constant_relative_to_interstitial_mean (al x vI : ℝ) (hal : 0 < al) (hx : 0 < x) (hne : 1 - x ^ 3 ≠ 0)
    (evI : vI = (3 * x ^ 2 - 2 * al * x ^ 3 + 3 / 5 * x ^ 5) / (1 - x ^ 3)) :
    2 * al - 3 * x ^ 2 - vI = (2 * al - 6 * x ^ 2 + 12 / 5 * x ^ 5) / (1 - x ^ 3) := by
  subst evI
  field_simp
  ring

end CoulombStepAtTheMuffinTin
